import Mathlib

/-!
# Coarsening by bulk and surface diffusion: velocity scale, shrinking sphere and rippled ligament

Two phases differ by dc in atoms per volume. The free energy density includes kp/2 times the squared gradient of the atom number per volume. Across a flat interface this number follows a tanh of the distance from the interface divided by el; the interface energy per area is sgq.

In bulk diffusion, the atomic flux is −Mb times the gradient of the chemical potential. The diffusion coefficient is 4·Mb·kp/el². A structure of characteristic length Ls has the interface velocity scale Mb·sgq/(dc²·Ls²).

A sphere of the denser phase has radius Ra and interface energy sg per area. Its chemical potential is constant inside and 2·sg/(Ra·dc)·Ra/rr at distance rr from the centre outside.

For surface diffusion, Ra is the radius of a cylindrical ligament. A small ripple of wavenumber q along its axis grows at a rate proportional to q²·(1/Ra² − q²).
-/

open Real

namespace CoarseningByBulkAndSurfaceDiffusion

/-- The interface velocity scale times the characteristic length, divided by the bulk diffusion coefficient, equals el/(12·Ls). -/
theorem velocity_scale_times_length_over_diffusion_coefficient (kp el dc Mb Ls sgq : ℝ) (hkp : 0 < kp) (hel : 0 < el) (hdc : 0 < dc) (hMb : 0 < Mb)
    (hLs : 0 < Ls) (esgq : sgq = kp * dc ^ 2 / (3 * el)) :
    Mb * sgq / (dc ^ 2 * Ls ^ 2) * Ls / (4 * Mb * kp / el ^ 2) = el / (12 * Ls) := by
  subst esgq
  field_simp
  ring

/-- Mb/dc times the slope of the outer chemical potential at the sphere's surface gives the outward interface velocity −2·Mb·sg/(dc²·Ra²). -/
theorem sphere_interface_velocity_from_outer_potential_slope (dc Ra Mb sg : ℝ) (hdc : 0 < dc) (hRa : 0 < Ra) (hMb : 0 < Mb) (hsg : 0 < sg) :
    Mb * deriv (fun rr ↦ 2 * sg / (Ra * dc) * Ra / rr) Ra / dc = (-2) * Mb * sg / (dc ^ 2 * Ra ^ 2) := by
  have hder : HasDerivAt (fun rr ↦ 2 * sg / (Ra * dc) * Ra / rr) _ Ra :=
    (hasDerivAt_const _ (2 * sg / (Ra * dc) * Ra)).fun_div (hasDerivAt_id' _) (by positivity)
  rw [hder.deriv]
  field_simp
  ring

/-- For a ripple of wavenumber q = 1/(√2·Ra) on the ligament, the growth factor q²·(1/Ra² − q²) equals 1/(4·Ra⁴). -/
theorem ligament_ripple_growth_factor_at_inverse_sqrt_two_radius (Ra : ℝ) (hRa : 0 < Ra) :
    (1 / (√2 * Ra)) ^ 2 * (1 / Ra ^ 2 - (1 / (√2 * Ra)) ^ 2) = 1 / (4 * Ra ^ 4) := by
  grind

end CoarseningByBulkAndSurfaceDiffusion
